import Mathlib

/-!
# Order and displacements in the diffuse neutron scattering of a binary alloy

Neutrons scatter diffusely from an alloy A–B with static displacements. For pairs at a given separation, PAA, PAB and PBB are the probabilities of AA, AB (in one order) and BB. xAA, xAB and xBB are their mean relative displacements along a cubic axis, divided by the lattice parameter a; they average to zero over all pairs, with xAA and xBB taken positive. bAs and bBs are the scattering lengths, also taken positive.

The model is a random equiatomic chain along the scattering vector, with each atom displaced according to its two neighbours. There r is the mean scattering length divided by the difference (A minus B), and q is the phase per site spacing.

On the [100] line, hh is the scattering vector in units of 2π/a. The order intensity is estimated from readings at hh, hh + 2 and hh − 2, with weights w0, wp and wm.
-/

open Real

namespace OrderAndDisplacementsInTheDiffuse

/-- The pair average of the product of both scattering lengths and the relative displacement equals the scattering-length difference times a combination of the AA and BB displacements alone. -/
theorem first_order_pair_average_eq_contrast_form (PAA PAB PBB bAs bBs xAA xBB xAB : ℝ) (hPAA : 0 < PAA) (hPAB : 0 < PAB) (hPBB : 0 < PBB)
    (hbAs : 0 < bAs) (hbBs : 0 < bBs) (hxAA : 0 < xAA) (hxBB : 0 < xBB)
    (exAB : xAB = (-(PAA * xAA + PBB * xBB)) / (2 * PAB)) :
    PAA * bAs ^ 2 * xAA + 2 * PAB * bAs * bBs * xAB + PBB * bBs ^ 2 * xBB = (bAs - bBs) * (PAA * bAs * xAA - PBB * bBs * xBB) := by
  subst exAB
  field_simp
  ring

/-- When the largest atomic displacement in the chain shifts the scattered phase by π, the formula for the diffuse intensity gives 1 + 4r² times the Laue intensity, whatever the phase q. -/
theorem chain_diffuse_intensity_at_displacement_phase_pi (r q : ℝ) (hr : 0 < r) (hq : 0 < q) :
    1 + 8 * r * (cos (π / 2)) ^ 3 * sin (π / 2) * sin q - 2 * (cos (π / 2)) ^ 2 * (sin (π / 2)) ^ 2 * cos q + 4 * r ^ 2 * (sin (π / 2)) ^ 2 * (1 + (cos (π / 2)) ^ 2 - 2 * (cos (π / 2)) ^ 2 * cos (2 * q)) = 1 + 4 * r ^ 2 := by
  norm_num

/-- The squares of the three weights add up to 1 − 3hh²/8 + 3hh⁴/32. This is the error variance of the estimated order intensity relative to that of one reading, for independent errors of equal size. -/
theorem separated_order_variance_ratio (hh w0 wm wp : ℝ) (hhh : 0 < hh) (ew0 : w0 = 1 - hh ^ 2 / 4)
    (ewm : wm = hh * (hh + 2) / 8) (ewp : wp = hh * (hh - 2) / 8) :
    w0 ^ 2 + wp ^ 2 + wm ^ 2 = 1 - 3 * hh ^ 2 / 8 + 3 * hh ^ 4 / 32 := by
  subst ewp ewm ew0
  ring

/-- An intensity term that grows as the cube of the scattering vector, with a coefficient equal at all three readings, contributes hh(hh² − 4) times that coefficient to the estimated order intensity. -/
theorem cubic_term_leak_into_order_intensity (hh w0 wm wp : ℝ) (hhh : 0 < hh) (ew0 : w0 = 1 - hh ^ 2 / 4)
    (ewm : wm = hh * (hh + 2) / 8) (ewp : wp = hh * (hh - 2) / 8) :
    w0 * hh ^ 3 + wp * (hh + 2) ^ 3 + wm * (hh - 2) ^ 3 = hh * (hh ^ 2 - 4) := by
  subst ewp ewm ew0
  ring

/-- An intensity term that grows as the fourth power of the scattering vector, with a coefficient equal at all three readings, contributes 3hh²(hh² − 4) times that coefficient to the estimated order intensity. -/
theorem quartic_term_leak_into_order_intensity (hh w0 wm wp : ℝ) (hhh : 0 < hh) (ew0 : w0 = 1 - hh ^ 2 / 4)
    (ewm : wm = hh * (hh + 2) / 8) (ewp : wp = hh * (hh - 2) / 8) :
    w0 * hh ^ 4 + wp * (hh + 2) ^ 4 + wm * (hh - 2) ^ 4 = 3 * hh ^ 2 * (hh ^ 2 - 4) := by
  subst ewp ewm ew0
  ring

end OrderAndDisplacementsInTheDiffuse
